import Mathlib

/-!
# Stripping a dissolved gas by repeated headspace fills

A dissolved gas is stripped from a liquid of volume V_L by repeatedly replacing the headspace gas, of volume V_G, sealing and equilibrating. Temperature is constant, the gas is ideal, and the solute obeys Henry's law, does not react, and stays in the liquid during replacement. With L the equilibrium concentration ratio, liquid over gas, one round has stripping factor V_G/(L·V_L). The excess is the dissolved concentration minus its value in equilibrium with fresh purge gas.

In the first theorem, a total gas volume V_tot is divided into nu equal portions, with complete replacement and nu treated as continuous; ss is the total stripping factor V_tot/(L·V_L). Then nu·log(1 + ss/nu) is the natural logarithm of initial over final excess.

In the second, ss is one round's stripping factor and ff the fraction of old headspace gas left behind. Each round retains the fraction (1 + ff·ss)/(1 + ss) of the excess.
-/

open Real

namespace StrippingADissolvedGasByRepeated

/-- For a positive total stripping factor ss and a positive number of portions nu, the derivative of the logarithmic reduction nu·log(1 + ss/nu) with respect to nu is log(1 + u) − u/(1 + u), where u = ss/nu is the stripping factor per portion. -/
theorem deriv_log_excess_reduction_wrt_number_of_portions (ss nu : ℝ) (hss : 0 < ss) (hnu : 0 < nu) :
    deriv (fun nu ↦ nu * log (1 + ss / nu)) nu = log (1 + ss / nu) - ss / nu / (1 + ss / nu) := by
  have hder : HasDerivAt (fun nu ↦ nu * log (1 + ss / nu)) _ nu :=
    (hasDerivAt_id' _).fun_mul ((((hasDerivAt_const _ ss).fun_div (hasDerivAt_id' _) (by positivity)).const_add 1).log (by positivity))
  rw [hder.deriv]
  field_simp
  ring

/-- For a positive stripping factor ss and a positive leftover fraction ff, the retained fraction (1 + ff·ss)/(1 + ss) equals the leftover fraction ff plus the replaced fraction 1 − ff divided by 1 + ss. -/
theorem retained_fraction_eq_leftover_plus_replaced_share (ss ff : ℝ) (hss : 0 < ss) (hff : 0 < ff) :
    (1 + ff * ss) / (1 + ss) = ff + (1 - ff) / (1 + ss) := by
  field_simp
  ring

end StrippingADissolvedGasByRepeated
